import Mathlib

/-!
# Fuel demand of a hydrogen–air abatement burner with a nitrogen purge

A steady adiabatic burner heats purge nitrogen from T₀ to T by burning hydrogen completely in air. All gases are ideal and enter at T₀. Any NF₃ reacts by NF₃ + 3/2 H₂ → ½N₂ + 3HF.

nf, nP, nX are the molar feeds of H₂, purge, NF₃. The air ratio ls sets the O₂ feed ls·nf/2; rs is air's N₂/O₂ ratio. hH, hO, hN, hW are molar enthalpies (including formation) of H₂, O₂, N₂, water vapour at T₀; dO, dN, dW are their increases up to T. Qs = hH+hO/2−hW is the lower heating value.

Without NF₃, the products per mole of fuel are 1 H₂O, (ls−1)/2 O₂ and ls·rs/2 N₂. With constant heat capacities, a1 is that of N₂ per mole and a2 that of these products. t = T−T₀, and ta = Qs/a2 is the adiabatic temperature rise without purge.
-/

open Real

namespace FuelDemandOfAHydrogenAir

/-- Without NF₃, the outgoing minus the incoming enthalpy flow equals the heat nP·dN taken up by the purge minus nf times the available heat per mole of fuel. The available heat is the lower heating value less the heat needed to bring the products to T. -/
theorem enthalpy_out_minus_in_eq_purge_heat_minus_available_heat (nf nP ls rs dN dO dW hH hO hN hW : ℝ) (hnf : 0 < nf) (hnP : 0 < nP) (hls : 0 < ls)
    (hrs : 0 < rs) (hdN : 0 < dN) (hdO : 0 < dO) (hdW : 0 < dW) :
    nf * (hW + dW) + (ls - 1) * nf / 2 * (hO + dO) + (nP + ls * rs * nf / 2) * (hN + dN) - (nf * hH + ls * nf / 2 * hO + (nP + ls * rs * nf / 2) * hN) = nP * dN - nf * (hH + hO / 2 - hW - (dW + (ls - 1) / 2 * dO + ls * rs / 2 * dN)) := by
  ring

/-- The available heat per mole of fuel equals its value for stoichiometric air, Qs − dW − rs·dN/2, minus the heat (ls − 1)/2·(dO + rs·dN) taken up by the excess air. -/
theorem available_heat_eq_stoichiometric_value_minus_excess_air_heat (ls rs dN dO dW Qs : ℝ) (hls : 0 < ls) (hrs : 0 < rs) (hdN : 0 < dN) (hdO : 0 < dO)
    (hdW : 0 < dW) (hQs : 0 < Qs) :
    Qs - (dW + (ls - 1) / 2 * dO + ls * rs / 2 * dN) = Qs - dW - rs * dN / 2 - (ls - 1) / 2 * (dO + rs * dN) := by
  ring

/-- At the air ratio 1 + 2(Qs − dW − rs·dN/2)/(dO + rs·dN), the heat needed to bring the products of one mole of fuel to T equals the whole lower heating value Qs. -/
theorem products_absorb_heating_value_at_limiting_air_ratio (rs dN dO dW Qs : ℝ) (hrs : 0 < rs) (hdN : 0 < dN) (hdO : 0 < dO) (hdW : 0 < dW)
    (hQs : 0 < Qs) :
    dW + (1 + 2 * (Qs - dW - rs * dN / 2) / (dO + rs * dN) - 1) / 2 * dO + (1 + 2 * (Qs - dW - rs * dN / 2) / (dO + rs * dN)) * rs / 2 * dN = Qs := by
  field_simp
  ring

/-- For constant heat capacities and nonzero denominators, the expression a1·t/(Qs − a2·t) for the fuel demand per mole of purge equals (a1/a2)·t/(Qs/a2 − t), where Qs/a2 is the adiabatic temperature rise without purge. -/
theorem fuel_per_purge_in_terms_of_adiabatic_temperature_rise (Qs t a1 a2 : ℝ) (hQs : 0 < Qs) (ht : 0 < t) (ha1 : 0 < a1) (ha2 : 0 < a2)
    (hne : Qs - a2 * t ≠ 0) (hne1 : Qs / a2 - t ≠ 0) :
    a1 * t / (Qs - a2 * t) = a1 / a2 * t / (Qs / a2 - t) := by
  field_simp

/-- The factor t/(ta − t), which carries the temperature dependence of the fuel demand at constant heat capacities, has the logarithmic derivative 1/t + 1/(ta − t) with respect to t, for positive t ≠ ta. -/
theorem log_derivative_of_fuel_demand_temperature_factor (t ta : ℝ) (ht : 0 < t) (hta : 0 < ta) (hne : t / (ta - t) ≠ 0) (hne1 : ta - t ≠ 0) :
    deriv (fun t ↦ t / (ta - t)) t / (t / (ta - t)) = 1 / t + 1 / (ta - t) := by
  have hder : HasDerivAt (fun t ↦ t / (ta - t)) _ t :=
    (hasDerivAt_id' _).fun_div ((hasDerivAt_id' _).const_sub ta) hne1
  rw [hder.deriv]
  field_simp
  ring

/-- With NF₃ present, the outlet flows nf − 3nX/2 of water and 3nX of HF together carry as many hydrogen atoms as the H₂ feed nf. -/
theorem hydrogen_atom_balance_with_nf3 (nf nX : ℝ) (hnf : 0 < nf) (hnX : 0 < nX) :
    2 * (nf - 3 * nX / 2) + 3 * nX = 2 * nf := by
  ring

/-- With NF₃ present, the outlet flows nf − 3nX/2 of water and (ls − 1)·nf/2 + 3nX/4 of O₂ together carry as many oxygen atoms as the O₂ feed ls·nf/2. -/
theorem oxygen_atom_balance_with_nf3 (nf nX ls : ℝ) (hnf : 0 < nf) (hnX : 0 < nX) (hls : 0 < ls) :
    nf - 3 * nX / 2 + 2 * ((ls - 1) * nf / 2 + 3 * nX / 4) = 2 * (ls * nf / 2) := by
  ring

/-- The outlet flow nP + ls·rs·nf/2 + nX/2 of N₂ carries as many nitrogen atoms as the purge, the combustion air and the NF₃ bring in together. -/
theorem nitrogen_atom_balance_with_nf3 (nf nP nX ls rs : ℝ) (hnf : 0 < nf) (hnP : 0 < nP) (hnX : 0 < nX) (hls : 0 < ls)
    (hrs : 0 < rs) :
    2 * (nP + ls * rs * nf / 2 + nX / 2) = 2 * nP + 2 * (ls * rs * nf / 2) + nX := by
  ring

end FuelDemandOfAHydrogenAir
